import Mathlib

/-!
# Error coefficients of the three WENO5 candidates on a geometrically stretched grid

A smooth function u is reconstructed at the face x = 0 from its averages over cells j = −2,…,2 of width h·rʲ (r > 0), with cell 0 ending at that face. The other faces, in units of h, are p1 = −(1+1/r+1/r²), p2 = −(1+1/r), p3 = −1, p4 = r and p5 = r+r².

The candidates v₀, v₁, v₂ are the values at 0 of the quadratics interpolating g(x) = (1/x)∫₀ˣu on the nodes (p1,p2,p3), (p2,p3,p4), (p3,p4,p5). Their Lagrange weights at 0 are (A1,A2,A3), (A4,A5,A6), (A7,A8,A9), respectively.

Since g has Taylor coefficients u⁽ᵐ⁾(0)/(m+1)!, the coefficient of h³u‴(0) in vₖ − u(0) is the weighted sum of the nodes' cubes divided by 24 (cub0, cub1, cub2). That of h⁴u⁽⁴⁾(0) is the weighted sum of their fourth powers divided by 120 (qua0, qua1, qua2). The theorems evaluate these sums.
-/

open Real

namespace ErrorCoefficientsOfTheThreeWeno

/-- For the candidate on cells (−2, −1, 0), the coefficient cub0 of h³u‴(0) equals the product of its nodes p1, p2, p3 divided by 24. -/
theorem candidate0_cubic_coeff_eq_node_product_div_24 (r p1 p2 p3 A1 A2 A3 cub0 : ℝ) (hr : 0 < r) (hne : (p2 - p1) * (p3 - p1) ≠ 0)
    (hne1 : (p1 - p2) * (p3 - p2) ≠ 0) (hne2 : (p1 - p3) * (p2 - p3) ≠ 0)
    (ep1 : p1 = -(1 + 1 / r + 1 / r ^ 2)) (ep2 : p2 = -(1 + 1 / r)) (ep3 : p3 = -1)
    (eA1 : A1 = p2 * p3 / ((p2 - p1) * (p3 - p1)))
    (eA2 : A2 = p1 * p3 / ((p1 - p2) * (p3 - p2)))
    (eA3 : A3 = p1 * p2 / ((p1 - p3) * (p2 - p3)))
    (ecub0 : cub0 = (A1 * p1 ^ 3 + A2 * p2 ^ 3 + A3 * p3 ^ 3) / 24) :
    cub0 = p1 * p2 * p3 / 24 := by
  subst ecub0 eA3 eA2 eA1 ep3 ep2 ep1
  grind

/-- For the candidate on cells (−1, 0, 1), the coefficient cub1 of h³u‴(0) equals the product of its nodes p2, p3, p4 divided by 24. -/
theorem candidate1_cubic_coeff_eq_node_product_div_24 (r p2 p3 p4 A4 A5 A6 cub1 : ℝ) (hr : 0 < r) (hne : (p3 - p2) * (p4 - p2) ≠ 0)
    (hne1 : (p2 - p3) * (p4 - p3) ≠ 0) (hne2 : (p2 - p4) * (p3 - p4) ≠ 0)
    (ep2 : p2 = -(1 + 1 / r)) (ep3 : p3 = -1) (ep4 : p4 = r)
    (eA4 : A4 = p3 * p4 / ((p3 - p2) * (p4 - p2)))
    (eA5 : A5 = p2 * p4 / ((p2 - p3) * (p4 - p3)))
    (eA6 : A6 = p2 * p3 / ((p2 - p4) * (p3 - p4)))
    (ecub1 : cub1 = (A4 * p2 ^ 3 + A5 * p3 ^ 3 + A6 * p4 ^ 3) / 24) :
    cub1 = p2 * p3 * p4 / 24 := by
  subst ecub1 eA6 eA5 eA4 ep4 ep3 ep2
  grind

/-- For the candidate on cells (0, 1, 2), the coefficient cub2 of h³u‴(0) equals the product of its nodes p3, p4, p5 divided by 24. -/
theorem candidate2_cubic_coeff_eq_node_product_div_24 (r p3 p4 p5 A7 A8 A9 cub2 : ℝ) (hr : 0 < r) (hne : (p4 - p3) * (p5 - p3) ≠ 0)
    (hne1 : (p3 - p4) * (p5 - p4) ≠ 0) (hne2 : (p3 - p5) * (p4 - p5) ≠ 0) (ep3 : p3 = -1)
    (ep4 : p4 = r) (ep5 : p5 = r + r ^ 2) (eA7 : A7 = p4 * p5 / ((p4 - p3) * (p5 - p3)))
    (eA8 : A8 = p3 * p5 / ((p3 - p4) * (p5 - p4)))
    (eA9 : A9 = p3 * p4 / ((p3 - p5) * (p4 - p5)))
    (ecub2 : cub2 = (A7 * p3 ^ 3 + A8 * p4 ^ 3 + A9 * p5 ^ 3) / 24) :
    cub2 = p3 * p4 * p5 / 24 := by
  subst ecub2 eA9 eA8 eA7 ep5 ep4 ep3
  grind

/-- For the candidate on cells (−2, −1, 0), the coefficient qua0 of h⁴u⁽⁴⁾(0) equals the product of its nodes p1, p2, p3 times their sum, divided by 120. -/
theorem candidate0_quartic_coeff_eq_node_product_mul_sum_div_120 (r p1 p2 p3 A1 A2 A3 qua0 : ℝ) (hr : 0 < r) (hne : (p2 - p1) * (p3 - p1) ≠ 0)
    (hne1 : (p1 - p2) * (p3 - p2) ≠ 0) (hne2 : (p1 - p3) * (p2 - p3) ≠ 0)
    (ep1 : p1 = -(1 + 1 / r + 1 / r ^ 2)) (ep2 : p2 = -(1 + 1 / r)) (ep3 : p3 = -1)
    (eA1 : A1 = p2 * p3 / ((p2 - p1) * (p3 - p1)))
    (eA2 : A2 = p1 * p3 / ((p1 - p2) * (p3 - p2)))
    (eA3 : A3 = p1 * p2 / ((p1 - p3) * (p2 - p3)))
    (equa0 : qua0 = (A1 * p1 ^ 4 + A2 * p2 ^ 4 + A3 * p3 ^ 4) / 120) :
    qua0 = p1 * p2 * p3 * (p1 + p2 + p3) / 120 := by
  subst equa0 eA3 eA2 eA1 ep3 ep2 ep1
  grind

/-- For the candidate on cells (−1, 0, 1), the coefficient qua1 of h⁴u⁽⁴⁾(0) equals the product of its nodes p2, p3, p4 times their sum, divided by 120. -/
theorem candidate1_quartic_coeff_eq_node_product_mul_sum_div_120 (r p2 p3 p4 A4 A5 A6 qua1 : ℝ) (hr : 0 < r) (hne : (p3 - p2) * (p4 - p2) ≠ 0)
    (hne1 : (p2 - p3) * (p4 - p3) ≠ 0) (hne2 : (p2 - p4) * (p3 - p4) ≠ 0)
    (ep2 : p2 = -(1 + 1 / r)) (ep3 : p3 = -1) (ep4 : p4 = r)
    (eA4 : A4 = p3 * p4 / ((p3 - p2) * (p4 - p2)))
    (eA5 : A5 = p2 * p4 / ((p2 - p3) * (p4 - p3)))
    (eA6 : A6 = p2 * p3 / ((p2 - p4) * (p3 - p4)))
    (equa1 : qua1 = (A4 * p2 ^ 4 + A5 * p3 ^ 4 + A6 * p4 ^ 4) / 120) :
    qua1 = p2 * p3 * p4 * (p2 + p3 + p4) / 120 := by
  subst equa1 eA6 eA5 eA4 ep4 ep3 ep2
  grind

/-- For the candidate on cells (0, 1, 2), the coefficient qua2 of h⁴u⁽⁴⁾(0) equals the product of its nodes p3, p4, p5 times their sum, divided by 120. -/
theorem candidate2_quartic_coeff_eq_node_product_mul_sum_div_120 (r p3 p4 p5 A7 A8 A9 qua2 : ℝ) (hr : 0 < r) (hne : (p4 - p3) * (p5 - p3) ≠ 0)
    (hne1 : (p3 - p4) * (p5 - p4) ≠ 0) (hne2 : (p3 - p5) * (p4 - p5) ≠ 0) (ep3 : p3 = -1)
    (ep4 : p4 = r) (ep5 : p5 = r + r ^ 2) (eA7 : A7 = p4 * p5 / ((p4 - p3) * (p5 - p3)))
    (eA8 : A8 = p3 * p5 / ((p3 - p4) * (p5 - p4)))
    (eA9 : A9 = p3 * p4 / ((p3 - p5) * (p4 - p5)))
    (equa2 : qua2 = (A7 * p3 ^ 4 + A8 * p4 ^ 4 + A9 * p5 ^ 4) / 120) :
    qua2 = p3 * p4 * p5 * (p3 + p4 + p5) / 120 := by
  subst equa2 eA9 eA8 eA7 ep5 ep4 ep3
  grind

end ErrorCoefficientsOfTheThreeWeno
